import Mathlib

/-!
# Exit condition for electrons diffusing out of an absorber

Electrons generated uniformly across a field-free absorber of thickness W diffuse with constant coefficient D and do not recombine. The back face at x = 0 passes no electrons. At the exit face x = W, the outward flux is the exit velocity v times the local electron density.

Two densities appear. The occupation density 1/v + (W² − x²)/(2DW) is the mean time per unit length that an electron with a uniformly random starting position spends at x. The second density belongs to a generation rate that varies in time as exp(st), with s real and positive. It is the amplitude of the electron density at x divided by the amplitude of the generation rate, both taken per unit length along x. In it, √(s/D) is the inverse of a diffusion length.
-/

open Real

namespace ExitConditionForElectronsDiffusingOut

/-- At the exit face, the diffusive flux formed from the occupation density, −D times its derivative in x, equals v times the occupation density there. -/
theorem occupation_density_satisfies_exit_condition (W D v : ℝ) (hW : 0 < W) (hD : 0 < D) (hv : 0 < v) :
    (-D) * deriv (fun x ↦ 1 / v + (W ^ 2 - x ^ 2) / (2 * D * W)) W = v * (1 / v + (W ^ 2 - W ^ 2) / (2 * D * W)) := by
  have hder : HasDerivAt (fun x ↦ 1 / v + (W ^ 2 - x ^ 2) / (2 * D * W)) _ W :=
    ((((hasDerivAt_id' _).fun_pow 2).const_sub (W ^ 2)).div_const (2 * D * W)).const_add (1 / v)
  rw [hder.deriv]
  field_simp
  ring

/-- For generation varying as exp(st), −D times the x-derivative of the normalized density amplitude at the exit face equals v times that amplitude there. -/
theorem density_amplitude_satisfies_exit_condition (W D v s : ℝ) (hW : 0 < W) (hD : 0 < D) (hv : 0 < v) (hs : 0 < s) :
    (-D) * deriv (fun x ↦ (1 - v * cosh (√(s / D) * x) / (v * cosh (√(s / D) * W) + D * √(s / D) * sinh (√(s / D) * W))) / s) W = v * ((1 - v * cosh (√(s / D) * W) / (v * cosh (√(s / D) * W) + D * √(s / D) * sinh (√(s / D) * W))) / s) := by
  have hder : HasDerivAt (fun x ↦ (1 - v * cosh (√(s / D) * x) / (v * cosh (√(s / D) * W) + D * √(s / D) * sinh (√(s / D) * W))) / s) _ W :=
    (((((hasDerivAt_id' _).const_mul (√(s / D))).cosh.const_mul v).div_const (v * cosh (√(s / D) * W) + D * √(s / D) * sinh (√(s / D) * W))).const_sub 1).div_const s
  rw [hder.deriv]
  field_simp
  ring

end ExitConditionForElectronsDiffusingOut
